import Mathlib

/-!
# Fringe-induced charge and underlap resistance of a silicon nanosheet

A gate sidewall meets an undoped silicon surface at a right angle. A homogeneous, charge-free spacer of permittivity ep fills the corner; x is the distance from the gate, y the height above the silicon. The sidewall is at the overdrive V > 0 and the silicon is an equipotential at zero, so the spacer potential is φ = (2V/π) arctan(y/x). By Gauss's law, with no trapped charge or holes, sig = ep ∂φ/∂y at y = 0 is the magnitude of the induced electron charge per area.

The undoped segment, of width w and constant electron mobility m, runs from x = a to x = b. At small current, one surface has resistance R = π(b² − a²)/(4 m ep V w) and fringe capacitance C = (2 ep w/π) ln(b/a). The theorems take these expressions for φ, R and C as given.
-/

open Real

namespace FringeInducedChargeAndUnderlapResistance

/-- For the potential (2V/π) arctan(y/x), the magnitude of the induced electron charge per area at distance x > 0 from the gate is sig = 2 ep V/(πx). -/
theorem induced_electron_charge_inverse_in_distance (x V ep sig : ℝ) (hx : 0 < x) (hV : 0 < V) (hep : 0 < ep)
    (esig : sig = ep * deriv (fun y ↦ 2 * V / π * arctan (y / x)) 0) :
    sig = 2 * ep * V / (π * x) := by
  subst esig
  have hder : HasDerivAt (fun y ↦ 2 * V / π * arctan (y / x)) _ 0 :=
    ((hasDerivAt_id' _).div_const x).arctan.const_mul (2 * V / π)
  rw [hder.deriv]
  ring

/-- With the segment cut at its midpoint and each half's resistance proportional to the difference of the squares of its end positions, the ratio of the outer to the inner half's resistance is (3b + a)/(b + 3a). -/
theorem outer_to_inner_half_resistance_ratio (a b : ℝ) (ha : 0 < a) (hb : 0 < b) (hne : ((a + b) / 2) ^ 2 - a ^ 2 ≠ 0) :
    (b ^ 2 - ((a + b) / 2) ^ 2) / (((a + b) / 2) ^ 2 - a ^ 2) = (3 * b + a) / (b + 3 * a) := by
  grind

/-- The product of the underlap resistance R and the fringe capacitance C equals (b² − a²) ln(b/a)/(2 m V). The permittivity ep and the width w cancel. -/
theorem rc_product_independent_of_permittivity_and_width (a b V ep m w : ℝ) (ha : 0 < a) (hb : 0 < b) (hV : 0 < V) (hep : 0 < ep) (hm : 0 < m)
    (hw : 0 < w) :
    π * (b ^ 2 - a ^ 2) / (4 * m * ep * V * w) * 2 * ep * w / π * log (b / a) = (b ^ 2 - a ^ 2) * log (b / a) / (2 * m * V) := by
  field_simp
  ring

end FringeInducedChargeAndUnderlapResistance
